import Mathlib

/-!
# Longitudinal flexoelectricity in a cubic crystal: direction dependence and the field of rigid cores

The clamped-ion longitudinal flexoelectric coefficient μ_L is the polarization per unit strain gradient along a unit vector with components n1, n2, n3 on the cube axes. Cubic symmetry gives it the form μ_L = ca·(n1⁴ + n2⁴ + n3⁴) + cb·K, where K = n1²n2² + n2²n3² + n3²n1². Thus μ_L[100] = ca and μ_L[110] = ca/2 + cb/4.

The full charge density of each atomic core is taken to differ from that of a pseudo-ion by a rigid, neutral, spherical density. These spheres contribute w to the mean electrostatic potential of the unstrained crystal. A longitudinal strain s·x, where x is the position along the strain direction and s the strain gradient, multiplies the local cell volume by 1 + s·x and leaves the spheres unchanged. Their contribution then becomes w/(1 + s·x). The theorems take ca, cb, s and w positive.
-/

open Real

namespace LongitudinalFlexoelectricityInACubicCrystal

/-- For positive ca and cb, the cubic form ca·(n1⁴ + n2⁴ + n3⁴) + cb·K equals ca·(n1² + n2² + n3²)² + 4K·(ca/2 + cb/4 − ca). For a unit vector this reads μ_L = μ_L[100] + 4K·(μ_L[110] − μ_L[100]). -/
theorem cubic_coefficient_from_100_and_110_values (n1 n2 n3 ca cb : ℝ) (hca : 0 < ca) (hcb : 0 < cb) :
    ca * (n1 ^ 4 + n2 ^ 4 + n3 ^ 4) + cb * (n1 ^ 2 * n2 ^ 2 + n2 ^ 2 * n3 ^ 2 + n3 ^ 2 * n1 ^ 2) = ca * (n1 ^ 2 + n2 ^ 2 + n3 ^ 2) ^ 2 + 4 * (n1 ^ 2 * n2 ^ 2 + n2 ^ 2 * n3 ^ 2 + n3 ^ 2 * n1 ^ 2) * (ca / 2 + cb / 4 - ca) := by
  ring

/-- For positive w and s, the electric field of the strain-diluted mean core potential, −d/dx [w/(1 + s·x)], equals w·s at the unstrained point x = 0. -/
theorem core_field_eq_mean_potential_mul_strain_gradient (s w : ℝ) (hs : 0 < s) (hw : 0 < w) (hne : 1 + s * 0 ≠ 0) :
    -deriv (fun x ↦ w / (1 + s * x)) 0 = w * s := by
  have hder : HasDerivAt (fun x ↦ w / (1 + s * x)) _ 0 :=
    (hasDerivAt_const _ w).fun_div (((hasDerivAt_id' _).const_mul s).const_add 1) (by positivity)
  rw [hder.deriv]
  ring

end LongitudinalFlexoelectricityInACubicCrystal
